import Mathlib

/-!
# Potential and current profiles under a metal contact with a reflecting or absorbing far end

A metal film covers a two-dimensional semiconductor from the far end of the contact to the edge where the channel begins; x is the distance from the far end. In linear response at zero temperature with incoherent scattering, a carrier is turned back with probability 1/l per unit length and enters the metal with probability 1/t per unit length. The metal feeds both directions equally.

V₊ and V₋ are the electrochemical potentials of electrons moving towards and away from the channel, measured from that of the metal and divided by e > 0. Their mean is V = (V₊ + V₋)/2, their difference J = V₋ − V₊, which is proportional to the current. Vs and Js are V and J at x for a reflecting far end (J = 0 there), Ve and Je those for an absorbing one (V₊ = 0 there), all scaled to V = 1 at x = 0. Further, bs = √(1 + 2t/l) and qs = bs/t.
-/

open Real

namespace PotentialAndCurrentProfilesUnderA

/-- For the reflecting far end, the derivative of the mean potential V with respect to x is (1/(2t) + 1/l) times the difference J. -/
theorem deriv_mean_potential_reflecting_end (x l t bs qs Js : ℝ) (hx : 0 < x) (hl : 0 < l) (ht : 0 < t) (ebs : bs = √(1 + 2 * t / l))
    (eqs : qs = bs / t) (eJs : Js = 2 / bs * sinh (qs * x)) :
    deriv (fun x ↦ cosh (√(1 + 2 * t / l) / t * x)) x = (1 / (2 * t) + 1 / l) * Js := by
  subst eJs eqs ebs
  have hder : HasDerivAt (fun x ↦ cosh (√(1 + 2 * t / l) / t * x)) _ x :=
    ((hasDerivAt_id' _).const_mul (√(1 + 2 * t / l) / t)).cosh
  rw [hder.deriv]
  grind

/-- For the reflecting far end, the derivative of the difference J with respect to x is 2/t times the mean potential V. -/
theorem deriv_potential_difference_reflecting_end (x l t bs qs Vs : ℝ) (hx : 0 < x) (hl : 0 < l) (ht : 0 < t) (ebs : bs = √(1 + 2 * t / l))
    (eqs : qs = bs / t) (eVs : Vs = cosh (qs * x)) :
    deriv (fun x ↦ 2 / √(1 + 2 * t / l) * sinh (√(1 + 2 * t / l) / t * x)) x = 2 * Vs / t := by
  subst eVs eqs ebs
  have hder : HasDerivAt (fun x ↦ 2 / √(1 + 2 * t / l) * sinh (√(1 + 2 * t / l) / t * x)) _ x :=
    ((hasDerivAt_id' _).const_mul (√(1 + 2 * t / l) / t)).sinh.const_mul (2 / √(1 + 2 * t / l))
  rw [hder.deriv]
  field_simp

/-- For the absorbing far end, the derivative of the mean potential V with respect to x is (1/(2t) + 1/l) times the difference J. -/
theorem deriv_mean_potential_absorbing_end (x l t bs qs Je : ℝ) (hx : 0 < x) (hl : 0 < l) (ht : 0 < t) (ebs : bs = √(1 + 2 * t / l))
    (eqs : qs = bs / t) (eJe : Je = 2 / bs * (sinh (qs * x) + bs * cosh (qs * x))) :
    deriv (fun x ↦ cosh (√(1 + 2 * t / l) / t * x) + √(1 + 2 * t / l) * sinh (√(1 + 2 * t / l) / t * x)) x = (1 / (2 * t) + 1 / l) * Je := by
  subst eJe eqs ebs
  have hder : HasDerivAt (fun x ↦ cosh (√(1 + 2 * t / l) / t * x) + √(1 + 2 * t / l) * sinh (√(1 + 2 * t / l) / t * x)) _ x :=
    ((hasDerivAt_id' _).const_mul (√(1 + 2 * t / l) / t)).cosh.fun_add (((hasDerivAt_id' _).const_mul (√(1 + 2 * t / l) / t)).sinh.const_mul (√(1 + 2 * t / l)))
  rw [hder.deriv]
  grind

/-- For the absorbing far end, the derivative of the difference J with respect to x is 2/t times the mean potential V. -/
theorem deriv_potential_difference_absorbing_end (x l t bs qs Ve : ℝ) (hx : 0 < x) (hl : 0 < l) (ht : 0 < t) (ebs : bs = √(1 + 2 * t / l))
    (eqs : qs = bs / t) (eVe : Ve = cosh (qs * x) + bs * sinh (qs * x)) :
    deriv (fun x ↦ 2 / √(1 + 2 * t / l) * (sinh (√(1 + 2 * t / l) / t * x) + √(1 + 2 * t / l) * cosh (√(1 + 2 * t / l) / t * x))) x = 2 * Ve / t := by
  subst eVe eqs ebs
  have hder : HasDerivAt (fun x ↦ 2 / √(1 + 2 * t / l) * (sinh (√(1 + 2 * t / l) / t * x) + √(1 + 2 * t / l) * cosh (√(1 + 2 * t / l) / t * x))) _ x :=
    (((hasDerivAt_id' _).const_mul (√(1 + 2 * t / l) / t)).sinh.fun_add (((hasDerivAt_id' _).const_mul (√(1 + 2 * t / l) / t)).cosh.const_mul (√(1 + 2 * t / l)))).const_mul (2 / √(1 + 2 * t / l))
  rw [hder.deriv]
  field_simp

end PotentialAndCurrentProfilesUnderA
